import Mathlib

/-!
# Strain and polarisation crossover in semipolar wurtzite layers

A wurtzite layer lies coherently on unstrained GaN, its growth normal tilted from the +c axis. Elasticity is isotropic, both in-plane strains equal s0, and the top surface is free of traction. lam and gg are the Lamé constants (gg the shear modulus), niso and nz both denote Poisson's ratio, and en is the normal strain divided by s0; rn = −en. d31, d33 and d15 are the piezoelectric constants e₃₁, e₃₃ and e₁₅, dp is the spontaneous polarisation of the layer minus that of the substrate, and bb = d33 − d31 − 2·d15. The normal polarisation step vanishes at a semipolar tilt whose squared sine is S = (rn·d33 − 2·d31 − dp/s0)/((1 + rn)·bb), if 0 < S < 1. As a function of p = d33, (1 + rn)·S = (A1 + B1·p)/(C1 + p), with A1 = −2·d31 − dp/s0, B1 = rn and C1 = −d31 − 2·d15.
-/

open Real

namespace StrainAndPolarisationCrossoverInSemipolar

/-- For equal in-plane strains, a normal strain of −2ν/(1 − ν) times the in-plane strain makes the normal stress zero, where ν is Poisson's ratio. -/
theorem normal_stress_zero_of_biaxial_strain_ratio (lam gg niso en : ℝ) (hlam : 0 < lam) (hgg : 0 < gg) (hne : 1 - niso ≠ 0)
    (eniso : niso = lam / (2 * (lam + gg))) (een : en = (-2) * niso / (1 - niso)) :
    lam * (2 + en) + 2 * gg * en = 0 := by
  subst een eniso
  grind

/-- The crossover quantity S equals e₃₃/b minus a term proportional to (1 − ν)/(1 + ν), where ν is Poisson's ratio and b = e₃₃ − e₃₁ − 2e₁₅. -/
theorem crossover_sin_sq_eq_poisson_form (s0 d31 d33 d15 dp nz bb rn : ℝ) (hnz : 0 < nz) (hne : 1 - nz ≠ 0)
    (hne1 : (1 + rn) * bb ≠ 0) (hne2 : s0 ≠ 0) (hne3 : bb ≠ 0)
    (ebb : bb = d33 - d31 - 2 * d15) (ern : rn = 2 * nz / (1 - nz)) :
    (rn * d33 - 2 * d31 - dp / s0) / ((1 + rn) * bb) = d33 / bb - (d33 + 2 * d31 + dp / s0) / bb * (1 - nz) / (1 + nz) := by
  subst ern ebb
  grind

/-- For positive A1, B1 and C1, the derivative of (A1 + B1·p)/(C1 + p) with respect to the piezoelectric constant p, taken at p = 0, is (B1 − A1/C1)/C1. -/
theorem deriv_scaled_crossover_at_zero_piezo_constant (A1 B1 C1 : ℝ) (hA1 : 0 < A1) (hB1 : 0 < B1) (hC1 : 0 < C1) (hne : C1 + 0 ≠ 0) :
    deriv (fun p ↦ (A1 + B1 * p) / (C1 + p)) 0 = (B1 - A1 / C1) / C1 := by
  have hder : HasDerivAt (fun p ↦ (A1 + B1 * p) / (C1 + p)) _ 0 :=
    (((hasDerivAt_id' _).const_mul B1).const_add A1).fun_div ((hasDerivAt_id' _).const_add C1) (by positivity)
  rw [hder.deriv]
  field_simp
  ring

end StrainAndPolarisationCrossoverInSemipolar
